import Mathlib

/-!
# Period chirp of a grating written with two spherical waves

Two coherent point sources of wavelength λ, at distance L from the origin and at angles −θ (source 1) and +θ (source 2) to the normal, write a grating on a plane. Along the x axis, in the plane of incidence, their distances are r₁ = Lρ(u) and r₂ = Lρ(−u), where ρ(u) = √(1+2su+u²), u = x/L, s = sin θ > 0 and 1−s² = cos²θ. The local period is p = λ/|∂(r₁−r₂)/∂x|, with central value p₀ = λ/(2s). The theorems are steps in expanding ρ and p/p₀ about the origin; the higher series coefficients are taken as given. In the last theorem the sources lie instead at distances L−d/2 (source 1) and L+d/2 (source 2), and v = d/L is the relative mismatch of these distances.
-/

open Real

namespace PeriodChirpOfAGratingWritten

/-- The derivative of the scaled source distance ρ(u) with respect to u equals s = sin θ at the field centre u = 0. -/
theorem distance_slope_at_centre_eq_sin_theta (s : ℝ) (hs : 0 < s) :
    deriv (fun u ↦ √(1 + 2 * s * u + u ^ 2)) 0 = s := by
  have hder : HasDerivAt (fun u ↦ √(1 + 2 * s * u + u ^ 2)) _ 0 :=
    ((((hasDerivAt_id' _).const_mul (2 * s)).const_add 1).fun_add ((hasDerivAt_id' _).fun_pow 2)).sqrt (by positivity)
  rw [hder.deriv]
  norm_num

/-- The expression −1/8 + 3s²/4 − 5s⁴/8, which is the coefficient of u⁴ in the scaled distance ρ, factors as cos²θ·(5s² − 1)/8. -/
theorem distance_quartic_coefficient_factorization (s : ℝ) (hs : 0 < s) :
    (-1) / 8 + 3 * s ^ 2 / 4 - 5 * s ^ 4 / 8 = (1 - s ^ 2) * (5 * s ^ 2 - 1) / 8 := by
  ring

/-- The expression 3s/8 − 5s³/4 + 7s⁵/8, which is the coefficient of u⁵ in the scaled distance ρ, factors as s·cos²θ·(3 − 7s²)/8. -/
theorem distance_quintic_coefficient_factorization (s : ℝ) (hs : 0 < s) :
    3 * s / 8 - 5 * s ^ 3 / 4 + 7 * s ^ 5 / 8 = s * (1 - s ^ 2) * (3 - 7 * s ^ 2) / 8 := by
  ring

/-- The u⁴ coefficient cos²θ·(3 + 17s²)/8 of the relative period p/p₀, divided by the u² coefficient (3/2)cos²θ, equals (3 + 17s²)/12, provided the latter coefficient is nonzero. -/
theorem period_quartic_to_quadratic_coefficient_ratio (s : ℝ) (hs : 0 < s) (hne : 3 * (1 - s ^ 2) / 2 ≠ 0) :
    (1 - s ^ 2) * (3 + 17 * s ^ 2) / 8 / (3 * (1 - s ^ 2) / 2) = (3 + 17 * s ^ 2) / 12 := by
  grind

/-- For unequal source distances, the expression 3u²/2 − uv/(2s), which is the second-order relative period change (p − p₀)/p₀ divided by cos²θ, equals (3/2)((u − u₀)² − u₀²), a parabola in u with its vertex at u₀ = v/(6s). -/
theorem unequal_distances_chirp_completed_square (s u v : ℝ) (hs : 0 < s) :
    3 / 2 * ((u - v / (6 * s)) ^ 2 - (v / (6 * s)) ^ 2) = 3 * u ^ 2 / 2 - u * v / (2 * s) := by
  ring

end PeriodChirpOfAGratingWritten
